import Mathlib

/-!
# Lowest point of a conical intersection seam for two states with different frequencies

Two diabatic potentials Vs∓gs depend on dimensionless tuning coordinates x1, x2 (coupling coordinate zero, ħ=1) and intersect where gs=0. With i=1,2, their mean, measured from its value at the origin, is Vs = Σ(oi·xi²/2+ti·xi); their half gap is gs = Dl+Σ(ui·xi+e·bi·xi²/2). Here oi are the mean potential's frequencies, ti the mean slopes, ui half the slope differences, e·bi half the curvature differences (e counts orders), and Dl the half gap at the origin.

The lowest intersection point is sought through the Lagrange function Vs+m·gs with multiplier m. It has curvatures Ksi = oi+e·m·bi, stationary point Xsi = −(ti+m·ui)/Ksi (written ysi for e=0) and stationary value Gs, whose first-order coefficient in e is G1s. Further, Ds = Σui²/oi, Fs = Σui·ti/oi, and Es is the lowest intersection energy for equal frequencies, measured like Vs. The theorems take oi, ti, ui, bi, Dl, m, xi and (unless set to zero) e positive.
-/

open Real

namespace LowestPointOfAConicalIntersection

/-- For two tuning modes, the Lagrange function Vs + m·gs equals Gs + Σ Ksi·(xi − Xsi)²/2, where Gs = m·Dl − Σ(ti + m·ui)²/(2·Ksi). -/
theorem lagrange_function_completed_square (m e o1 o2 t1 t2 u1 u2 b1 b2 x1 x2 Dl Ks1 Ks2 Gs Vs Xs1 Xs2 gs : ℝ) (hm : 0 < m)
    (he : 0 < e) (ho1 : 0 < o1) (ho2 : 0 < o2) (ht1 : 0 < t1) (ht2 : 0 < t2) (hu1 : 0 < u1)
    (hu2 : 0 < u2) (hb1 : 0 < b1) (hb2 : 0 < b2) (hx1 : 0 < x1) (hx2 : 0 < x2) (hDl : 0 < Dl)
    (eKs1 : Ks1 = o1 + e * m * b1) (eKs2 : Ks2 = o2 + e * m * b2)
    (eGs : Gs = m * Dl - (t1 + m * u1) ^ 2 / (2 * Ks1) - (t2 + m * u2) ^ 2 / (2 * Ks2))
    (eVs : Vs = o1 * x1 ^ 2 / 2 + t1 * x1 + o2 * x2 ^ 2 / 2 + t2 * x2)
    (eXs1 : Xs1 = (-(t1 + m * u1)) / Ks1) (eXs2 : Xs2 = (-(t2 + m * u2)) / Ks2)
    (egs : gs = Dl + u1 * x1 + u2 * x2 + e * (b1 * x1 ^ 2 + b2 * x2 ^ 2) / 2) :
    Vs + m * gs = Gs + Ks1 * (x1 - Xs1) ^ 2 / 2 + Ks2 * (x2 - Xs2) ^ 2 / 2 := by
  subst egs eXs2 eXs1 eVs eGs eKs2 eKs1
  field_simp
  ring

/-- The derivative of the stationary value Gs with respect to the multiplier m equals the half gap evaluated at the stationary point (Xs1, Xs2). -/
theorem multiplier_derivative_of_stationary_value_eq_half_gap (m e o1 o2 t1 t2 u1 u2 b1 b2 Dl Ks1 Xs1 Ks2 Xs2 : ℝ) (hm : 0 < m) (he : 0 < e)
    (ho1 : 0 < o1) (ho2 : 0 < o2) (ht1 : 0 < t1) (ht2 : 0 < t2) (hu1 : 0 < u1) (hu2 : 0 < u2)
    (hb1 : 0 < b1) (hb2 : 0 < b2) (hDl : 0 < Dl) (eKs1 : Ks1 = o1 + e * m * b1)
    (eXs1 : Xs1 = (-(t1 + m * u1)) / Ks1) (eKs2 : Ks2 = o2 + e * m * b2)
    (eXs2 : Xs2 = (-(t2 + m * u2)) / Ks2) :
    deriv (fun m ↦ m * Dl - (t1 + m * u1) ^ 2 / (2 * (o1 + e * m * b1)) - (t2 + m * u2) ^ 2 / (2 * (o2 + e * m * b2))) m = Dl + u1 * Xs1 + u2 * Xs2 + e * (b1 * Xs1 ^ 2 + b2 * Xs2 ^ 2) / 2 := by
  subst eXs2 eKs2 eXs1 eKs1
  have hder : HasDerivAt (fun m ↦ m * Dl - (t1 + m * u1) ^ 2 / (2 * (o1 + e * m * b1)) - (t2 + m * u2) ^ 2 / (2 * (o2 + e * m * b2))) _ m :=
    (((hasDerivAt_id' _).mul_const Dl).fun_sub (((((hasDerivAt_id' _).mul_const u1).const_add t1).fun_pow 2).fun_div (((((hasDerivAt_id' _).const_mul e).mul_const b1).const_add o1).const_mul 2) (by positivity))).fun_sub (((((hasDerivAt_id' _).mul_const u2).const_add t2).fun_pow 2).fun_div (((((hasDerivAt_id' _).const_mul e).mul_const b2).const_add o2).const_mul 2) (by positivity))
  rw [hder.deriv]
  field_simp
  ring

/-- For equal frequencies (e = 0), Gs is the parabola Es − Ds·(m − (Dl − Fs)/Ds)²/2 in the multiplier m. Its vertex height is Es = (Fs − Dl)²/(2·Ds) − Σ ti²/(2·oi). -/
theorem stationary_value_is_parabola_for_equal_frequencies (m o1 o2 t1 t2 u1 u2 b1 b2 Dl Ds Fs Es : ℝ) (hm : 0 < m) (ho1 : 0 < o1) (ho2 : 0 < o2)
    (ht1 : 0 < t1) (ht2 : 0 < t2) (hu1 : 0 < u1) (hu2 : 0 < u2) (hb1 : 0 < b1) (hb2 : 0 < b2)
    (hDl : 0 < Dl) (hne : 2 * (o1 + 0 * m * b1) ≠ 0) (hne1 : 2 * (o2 + 0 * m * b2) ≠ 0)
    (eDs : Ds = u1 ^ 2 / o1 + u2 ^ 2 / o2) (eFs : Fs = u1 * t1 / o1 + u2 * t2 / o2)
    (eEs : Es = (Fs - Dl) ^ 2 / (2 * Ds) - t1 ^ 2 / (2 * o1) - t2 ^ 2 / (2 * o2)) :
    m * Dl - (t1 + m * u1) ^ 2 / (2 * (o1 + 0 * m * b1)) - (t2 + m * u2) ^ 2 / (2 * (o2 + 0 * m * b2)) = Es - Ds * (m - (Dl - Fs) / Ds) ^ 2 / 2 := by
  subst eEs eFs eDs
  field_simp
  ring

/-- At fixed multiplier m, the derivative of Gs with respect to e at e = 0 is G1s = m·Σ bi·ysi²/2. This is m times the half gap per unit e that the curvature differences open at the point (ys1, ys2). -/
theorem stationary_value_first_order_in_curvature_difference (m o1 o2 t1 t2 u1 u2 b1 b2 Dl ys1 ys2 G1s : ℝ) (hm : 0 < m) (ho1 : 0 < o1) (ho2 : 0 < o2)
    (ht1 : 0 < t1) (ht2 : 0 < t2) (hu1 : 0 < u1) (hu2 : 0 < u2) (hb1 : 0 < b1) (hb2 : 0 < b2)
    (hDl : 0 < Dl) (hne : 2 * (o1 + 0 * m * b1) ≠ 0) (hne1 : 2 * (o2 + 0 * m * b2) ≠ 0)
    (eys1 : ys1 = (-(t1 + m * u1)) / o1) (eys2 : ys2 = (-(t2 + m * u2)) / o2)
    (eG1s : G1s = m * (b1 * ys1 ^ 2 + b2 * ys2 ^ 2) / 2) :
    deriv (fun e ↦ m * Dl - (t1 + m * u1) ^ 2 / (2 * (o1 + e * m * b1)) - (t2 + m * u2) ^ 2 / (2 * (o2 + e * m * b2))) 0 = G1s := by
  subst eG1s eys2 eys1
  have hder : HasDerivAt (fun e ↦ m * Dl - (t1 + m * u1) ^ 2 / (2 * (o1 + e * m * b1)) - (t2 + m * u2) ^ 2 / (2 * (o2 + e * m * b2))) _ 0 :=
    (((hasDerivAt_const _ ((t1 + m * u1) ^ 2)).fun_div (((((hasDerivAt_id' _).mul_const m).mul_const b1).const_add o1).const_mul 2) (by positivity)).const_sub (m * Dl)).fun_sub ((hasDerivAt_const _ ((t2 + m * u2) ^ 2)).fun_div (((((hasDerivAt_id' _).mul_const m).mul_const b2).const_add o2).const_mul 2) (by positivity))
  rw [hder.deriv]
  ring

/-- The derivative of the first-order coefficient G1s with respect to m, with ysi = −(ti + m·ui)/oi varying with m, is Σ bi·ysi²/2 − m·Σ bi·ysi·ui/oi. -/
theorem multiplier_derivative_of_first_order_coefficient (m o1 o2 t1 t2 u1 u2 b1 b2 ys1 ys2 : ℝ) (hm : 0 < m) (ho1 : 0 < o1) (ho2 : 0 < o2)
    (ht1 : 0 < t1) (ht2 : 0 < t2) (hu1 : 0 < u1) (hu2 : 0 < u2) (hb1 : 0 < b1) (hb2 : 0 < b2)
    (eys1 : ys1 = (-(t1 + m * u1)) / o1) (eys2 : ys2 = (-(t2 + m * u2)) / o2) :
    deriv (fun m ↦ m * (b1 * ((-(t1 + m * u1)) / o1) ^ 2 + b2 * ((-(t2 + m * u2)) / o2) ^ 2) / 2) m = (b1 * ys1 ^ 2 + b2 * ys2 ^ 2) / 2 - m * (b1 * ys1 * u1 / o1 + b2 * ys2 * u2 / o2) := by
  subst eys2 eys1
  have hder : HasDerivAt (fun m ↦ m * (b1 * ((-(t1 + m * u1)) / o1) ^ 2 + b2 * ((-(t2 + m * u2)) / o2) ^ 2) / 2) _ m :=
    ((hasDerivAt_id' _).fun_mul (((((((hasDerivAt_id' _).mul_const u1).const_add t1).fun_neg.div_const o1).fun_pow 2).const_mul b1).fun_add ((((((hasDerivAt_id' _).mul_const u2).const_add t2).fun_neg.div_const o2).fun_pow 2).const_mul b2))).div_const 2
  rw [hder.deriv]
  ring

end LowestPointOfAConicalIntersection
